import Mathlib

/-!
# Long-range pair energy of a linear r₁₂ factor with fixed and optimised amplitudes

Two neutral, spherical, closed-shell atoms lie a large distance L apart (atomic units, overlap neglected). In second-order R12 theory their occupied s orbitals i and j receive the pair correction t·Q r₁₂|ij⟩, where t is an amplitude, r₁₂ the interelectronic distance, and Q projects out occupied orbitals.

nA is the squared norm of x|i⟩ with occupied orbitals projected out, x being measured from that atom's centre; nB is the same for j. Del is the sum of these two functions' mean excitation energies.

Each spin component has the Hylleraas energy J(t) = 2t·Vs + t²·Bs. Taken as given are Vs = −2·nA·nB/L⁴, the leading term of ⟨ij|r₁₂⁻¹Q r₁₂|ij⟩, and Bs = 2·nA·nB·Del/L², the leading term of ⟨ij|r₁₂Q(H₀ − E₀)Q r₁₂|ij⟩, with zeroth-order Hamiltonian H₀ and pair energy E₀. The cusp conditions fix t = 1/2 (singlet) and t = 1/4 (triplet); optimisation gives t = −Vs/Bs = 1/(Del·L²).
-/

open Real

namespace LongRangePairEnergyOfA

/-- The Hylleraas energies of the singlet at t = 1/2 and of the three triplet components at t = 1/4 add up to (5/2)·Vs + (7/16)·Bs. -/
theorem pair_energy_sum_at_cusp_amplitudes (L nA nB Del Bs Vs : ℝ) (hL : 0 < L) (hnA : 0 < nA) (hnB : 0 < nB) (hDel : 0 < Del)
    (eBs : Bs = 2 * nA * nB * Del / L ^ 2) (eVs : Vs = (-2) * nA * nB / L ^ 4) :
    2 * (1 / 2) * ((-2) * nA * nB / L ^ 4) + (1 / 2) ^ 2 * (2 * nA * nB * Del / L ^ 2) + 3 * (2 * (1 / 4) * ((-2) * nA * nB / L ^ 4) + (1 / 4) ^ 2 * (2 * nA * nB * Del / L ^ 2)) = 5 * Vs / 2 + 7 * Bs / 16 := by
  subst eVs eBs
  ring

/-- At the amplitude t = 1/(Del·L²), the Hylleraas energy of one spin component, formed from the leading-order matrix elements, equals −2·nA·nB/(Del·L⁶). -/
theorem pair_energy_at_optimised_amplitude (L nA nB Del : ℝ) (hL : 0 < L) (hnA : 0 < nA) (hnB : 0 < nB) (hDel : 0 < Del) :
    2 * (1 / (Del * L ^ 2)) * ((-2) * nA * nB / L ^ 4) + (1 / (Del * L ^ 2)) ^ 2 * (2 * nA * nB * Del / L ^ 2) = (-2) * nA * nB / (Del * L ^ 6) := by
  field_simp
  ring

end LongRangePairEnergyOfA
